import Mathlib

/-!
# Probe terminals in a phase-coherent conductor: completed square and Fermi function derivative

Independent electrons cross a static, phase-coherent conductor between terminals 1 and 2, and a third terminal serves as a probe. There is no magnetic field, so the transmission between two terminals is the same in both directions. At a given energy, p is the transmission between terminal 1 and the probe, and q that between terminal 2 and the probe, each summed over channels for one spin direction. The number l is the occupation difference between terminal 1 and the probe, divided by that between terminals 1 and 2. A dephasing probe, which draws no current at any energy, has l = q/(p + q) and contributes pq/(p + q) to the effective transmission from 1 to 2. In the Fermi function 1/(exp(y/th) + 1), y is the electron energy minus the chemical potential, and th is the thermal energy kT.
-/

open Real

namespace ProbeTerminalsInAPhaseCoherent

/-- For positive p, q and l, the sum p l² + q (1 − l)² equals the dephasing probe's term pq/(p + q) plus p + q times the squared deviation of l from the dephasing value q/(p + q). -/
theorem quadratic_form_eq_dephasing_term_add_square (p q l : ℝ) (hp : 0 < p) (hq : 0 < q) (hl : 0 < l) :
    p * l ^ 2 + q * (1 - l) ^ 2 = p * q / (p + q) + (p + q) * (l - q / (p + q)) ^ 2 := by
  field_simp
  ring

/-- For positive thermal energy th, the derivative of the Fermi function with respect to th at fixed y equals minus its derivative with respect to y at fixed th, multiplied by y/th. -/
theorem fermi_deriv_thermal_energy_eq_neg_deriv_energy_mul (y th : ℝ) (hth : 0 < th) :
    deriv (fun th ↦ 1 / (exp (y / th) + 1)) th = (-deriv (fun y ↦ 1 / (exp (y / th) + 1)) y) * y / th := by
  have hder1 : HasDerivAt (fun th ↦ 1 / (exp (y / th) + 1)) _ th :=
    (hasDerivAt_const _ 1).fun_div (((hasDerivAt_const _ y).fun_div (hasDerivAt_id' _) (by positivity)).exp.add_const 1) (by positivity)
  have hder2 : HasDerivAt (fun y ↦ 1 / (exp (y / th) + 1)) _ y :=
    (hasDerivAt_const _ 1).fun_div (((hasDerivAt_id' _).div_const th).exp.add_const 1) (by positivity)
  rw [hder1.deriv, hder2.deriv]
  ring

end ProbeTerminalsInAPhaseCoherent
